import Mathlib

/-!
# Exchange energy of the uniform electron gas and its gradient correction

Consider a spin-unpolarized electron gas in Hartree atomic units, with Fermi wave number k and density n = k³/(3π²). In the energy expansion about uniform density, each term's wave vectors sum to zero; for three vectors, p1, p2 and −p1−p2 are their components along one axis.

The exchange energy per volume is taken as the Fock integral eₓ = −(9πn²/k²) ∫₀^∞ j₁(y)²/y dy, where y is k times the electron separation, and j₀(y) = sin y/y and j₁(y) = sin y/y² − cos y/y are spherical Bessel functions.

For slowly varying densities, the gradient correction per volume is taken as Bₓ|∇n|² = w eₓs², with s = |∇n|/(2kn) and dimensionless coefficient w (usually written μ). Thus Bₓ = w eₓ/(4k²n²). At wave number q, the q² term of the exchange kernel is 2Bₓq².
-/

open Real

namespace ExchangeEnergyOfTheUniformElectron

/-- For three wave vector components p1, p2 and −p1−p2, which add to zero, twice the sum of their pairwise products equals minus the sum of their squares. -/
theorem cross_terms_eq_neg_sum_of_squares_for_three_wave_vectors (p1 p2 : ℝ) :
    2 * (p1 * p2 + p1 * ((-p1) - p2) + p2 * ((-p1) - p2)) = -(p1 ^ 2 + p2 ^ 2 + (p1 + p2) ^ 2) := by
  ring

/-- For y > 0, the derivative of −(j₀(y)² + j₁(y)²)/4 is j₁(y)²/y, the integrand of the Fock integral. -/
theorem antiderivative_of_exchange_integrand (y : ℝ) (hy : 0 < y) :
    deriv (fun y ↦ (-((sin y / y) ^ 2 + (sin y / y ^ 2 - cos y / y) ^ 2)) / 4) y = (sin y / y ^ 2 - cos y / y) ^ 2 / y := by
  have hder : HasDerivAt (fun y ↦ (-((sin y / y) ^ 2 + (sin y / y ^ 2 - cos y / y) ^ 2)) / 4) _ y :=
    ((((hasDerivAt_id' _).sin.fun_div (hasDerivAt_id' _) (by positivity)).fun_pow 2).fun_add ((((hasDerivAt_id' _).sin.fun_div ((hasDerivAt_id' _).fun_pow 2) (by positivity)).fun_sub ((hasDerivAt_id' _).cos.fun_div (hasDerivAt_id' _) (by positivity))).fun_pow 2)).fun_neg.div_const 4
  rw [hder.deriv]
  grind

/-- For k > 0 and n = k³/(3π²), the expression −9πn²/(4k²), which is the exchange energy per volume with the value 1/4 inserted for the integral, equals −3kn/(4π). -/
theorem exchange_energy_density_closed_form (k : ℝ) (hk : 0 < k) :
    (-9) * π * (k ^ 3 / (3 * π ^ 2)) ^ 2 / (4 * k ^ 2) = (-3) * k * (k ^ 3 / (3 * π ^ 2)) / (4 * π) := by
  field_simp
  ring

/-- For positive k, q and w, with n = k³/(3π²) and eₓ = −3kn/(4π), the term 2Bₓq² = 2q²w eₓ/(4k²n²) of the exchange kernel equals −(π/k²)(9w/2)(q/(2k))². -/
theorem exchange_kernel_quadratic_term (k q w : ℝ) (hk : 0 < k) (hq : 0 < q) (hw : 0 < w) :
    2 * q ^ 2 * w * ((-3) * k * (k ^ 3 / (3 * π ^ 2)) / (4 * π)) / (4 * k ^ 2 * (k ^ 3 / (3 * π ^ 2)) ^ 2) = (-π) / k ^ 2 * (9 * w / 2) * (q / (2 * k)) ^ 2 := by
  field_simp
  ring

end ExchangeEnergyOfTheUniformElectron
